import Mathlib

/-!
# Reactant and etch product in a deep hole under Knudsen flow

A reactant gas enters a hole in steady Knudsen flow: molecules collide only with the wall. A reactant molecule striking the wall is consumed with probability sg, releasing on average nn product molecules there, and is otherwise re-emitted. The product is inert and always re-emitted. GRs and GPs are the reactant and product fluxes arriving at a wall element, so the emitted fluxes are (1 − sg)·GRs and GPs + nn·sg·GRs.

For a circular hole of diameter ds and depth Ls, with constant sg on side wall and floor, the Knudsen diffusion model gives the reactant density at depth z, relative to that of the supply gas, as

[cosh κ(Ls − z) + b·sinh κ(Ls − z)] / [cosh κLs + b·sinh κLs],

where κ = √(3·sg)/ds and b = √(3·sg)/4. The mouth is at z = 0. All variables in the theorems are positive.
-/

open Real

namespace ReactantAndEtchProductInA

/-- At a wall element, nn times the emitted reactant flux plus the emitted product flux equals the same combination of the arriving fluxes, nn·GRs + GPs, whatever the reaction probability sg. -/
theorem weighted_emitted_flux_eq_weighted_arriving_flux (nn sg GRs GPs : ℝ) (hnn : 0 < nn) (hsg : 0 < sg) (hGRs : 0 < GRs) (hGPs : 0 < GPs) :
    nn * (1 - sg) * GRs + (GPs + nn * sg * GRs) = nn * GRs + GPs := by
  ring

/-- The diffusion-model expression for the reactant density, relative to that of the supply gas, equals 1 at the mouth of the hole, z = 0. -/
theorem relative_reactant_density_eq_one_at_mouth (sg Ls ds : ℝ) (hsg : 0 < sg) (hLs : 0 < Ls) (hds : 0 < ds) :
    (cosh (√(3 * sg) / ds * (Ls - 0)) + √(3 * sg) / 4 * sinh (√(3 * sg) / ds * (Ls - 0))) / (cosh (√(3 * sg) / ds * Ls) + √(3 * sg) / 4 * sinh (√(3 * sg) / ds * Ls)) = 1 := by
  field_simp
  ring

end ReactantAndEtchProductInA
